import Mathlib

/-!
# Supply impedance with matched decoupling and the capacitor's series inductance

An ideal voltage source feeds a load through a bond wire of inductance L and a series resistance. A decoupling capacitor of capacitance Cs, with series resistance and series inductance L_c, shunts the load. The elements are lumped, linear and magnetically uncoupled. Both resistances equal Rs = √(L/Cs), so L = Rs²·Cs. The supply impedance Z seen by the load is the parallel combination of the wire branch Z₁ = Rs + s·L and the capacitor branch Z₂ = Rs + 1/(s·Cs) + s·L_c, where s is the Laplace variable. The dimensionless quantities are x = s·Rs·Cs and ep = L_c/L, giving Z₁/Rs = 1 + x and Z₂/Rs = 1 + 1/x + ep·x. The first two theorems omit L_c; the others include it. All variables, including s and x, are taken real and positive.
-/

open Real

namespace SupplyImpedanceWithMatchedDecouplingAnd

/-- With the capacitor's inductance omitted, the matched branches Rs + s·Rs²·Cs and Rs + 1/(s·Cs) in parallel have impedance Rs for every positive s. -/
theorem matched_impedance_eq_resistance_without_capacitor_inductance (s Cs Rs : ℝ) (hs : 0 < s) (hCs : 0 < Cs) (hRs : 0 < Rs) :
    1 / (1 / (Rs + s * Rs ^ 2 * Cs) + 1 / (Rs + 1 / (s * Cs))) = Rs := by
  field_simp
  ring

/-- With the capacitor's inductance omitted, the fraction Z₁/(Z₁ + Z₂) of the load current carried by the capacitor equals x/(1 + x). -/
theorem capacitor_current_fraction_without_capacitor_inductance (x : ℝ) (hx : 0 < x) :
    (1 + x) / (1 + x + (1 + 1 / x)) = x / (1 + x) := by
  field_simp
  ring

/-- With the capacitor's inductance included, the two branches in parallel give Z/Rs = (1 + x)(1 + x + ep·x²)/((1 + x)² + ep·x²). -/
theorem impedance_with_capacitor_inductance_as_rational_function (x ep : ℝ) (hx : 0 < x) (hep : 0 < ep) :
    1 / (1 / (1 + x) + 1 / (1 + 1 / x + ep * x)) = (1 + x) * (1 + x + ep * x ^ 2) / ((1 + x) ^ 2 + ep * x ^ 2) := by
  field_simp
  ring

/-- With the capacitor's inductance included, Z/Rs equals the purely resistive value 1 plus the correction ep·x³/((1 + x)² + ep·x²). -/
theorem impedance_with_capacitor_inductance_eq_one_add_correction (x ep : ℝ) (hx : 0 < x) (hep : 0 < ep) :
    1 / (1 / (1 + x) + 1 / (1 + 1 / x + ep * x)) = 1 + ep * x ^ 3 / ((1 + x) ^ 2 + ep * x ^ 2) := by
  field_simp
  ring

/-- The denominator (1 + x)² + ep·x² of Z/Rs equals (1 + ep)((x + a)² + b²), where a = 1/(1 + ep) and b = √ep/(1 + ep). -/
theorem impedance_denominator_completed_square (x ep : ℝ) (hx : 0 < x) (hep : 0 < ep) :
    (1 + ep) * ((x + 1 / (1 + ep)) ^ 2 + (√ep / (1 + ep)) ^ 2) = (1 + x) ^ 2 + ep * x ^ 2 := by
  field_simp
  rw [Real.sq_sqrt (by positivity)]
  ring

end SupplyImpedanceWithMatchedDecouplingAnd
